import Mathlib

/-!
# Bulk modulus and permittivity of a film with coated-sphere pores

A dielectric film consists of a homogeneous, isotropic, linearly elastic skeleton with Poisson ratio 1/5 and empty spherical pores of relative permittivity 1. Each pore is centred in its own spherical shell of skeleton, with the same volume fraction of pore in every coated sphere, and these spheres fill the film up to a vanishing remainder. The pore walls are traction-free.

Under uniform dilatation, the radial displacement in a shell is al·r + be/r², where r is the distance from the pore centre and al and be are constant coefficients. Kb and Gb are the bulk and shear moduli of the skeleton. sk and fk are the relative permittivities of skeleton and film, pf is the porosity, and kr is the bulk modulus of the film divided by that of the skeleton. Df stands for sk·(4·sk − 1) − (sk + 2)·fk.
-/

open Real

namespace BulkModulusAndPermittivityOfA

/-- The radial displacement al·r + be/r² has the constant divergence 3·al. -/
theorem divergence_of_shell_displacement (r al be : ℝ) (hr : 0 < r) (hal : 0 < al) (hbe : 0 < be) :
    deriv (fun r ↦ r ^ 2 * (al * r + be / r ^ 2)) r / r ^ 2 = 3 * al := by
  have hder : HasDerivAt (fun r ↦ r ^ 2 * (al * r + be / r ^ 2)) _ r :=
    ((hasDerivAt_id' _).fun_pow 2).fun_mul (((hasDerivAt_id' _).const_mul al).fun_add ((hasDerivAt_const _ be).fun_div ((hasDerivAt_id' _).fun_pow 2) (by positivity)))
  rw [hder.deriv]
  field_simp
  ring

/-- For the displacement al·r + be/r² and the Lamé constant Kb − 2·Gb/3, the radial stress is 3·Kb·al − 4·Gb·be/r³. -/
theorem radial_stress_in_shell (r al be Kb Gb : ℝ) (hr : 0 < r) (hal : 0 < al) (hbe : 0 < be) (hKb : 0 < Kb)
    (hGb : 0 < Gb) :
    3 * (Kb - 2 * Gb / 3) * al + 2 * Gb * deriv (fun r ↦ al * r + be / r ^ 2) r = 3 * Kb * al - 4 * Gb * be / r ^ 3 := by
  have hder : HasDerivAt (fun r ↦ al * r + be / r ^ 2) _ r :=
    ((hasDerivAt_id' _).const_mul al).fun_add ((hasDerivAt_const _ be).fun_div ((hasDerivAt_id' _).fun_pow 2) (by positivity))
  rw [hder.deriv]
  field_simp
  ring

/-- With the porosity pf expressed through the permittivities of skeleton and film, the bulk modulus ratio (1 − pf)/(1 + pf) equals 3·sk·(fk − 1)/Df. -/
theorem bulk_modulus_ratio_from_permittivities (sk fk Df kr pf : ℝ) (hsk : 0 < sk) (hfk : 0 < fk) (hne : Df ≠ 0)
    (hne1 : (sk - 1) * (2 * sk + fk) ≠ 0) (hne2 : 1 + pf ≠ 0)
    (eDf : Df = sk * (4 * sk - 1) - (sk + 2) * fk) (ekr : kr = 3 * sk * (fk - 1) / Df)
    (epf : pf = (2 * sk + 1) * (sk - fk) / ((sk - 1) * (2 * sk + fk))) :
    (1 - pf) / (1 + pf) = kr := by
  subst epf ekr eDf
  grind

/-- At fixed skeleton permittivity, the derivative of the bulk modulus ratio with respect to the film permittivity fk is 6·sk·(2·sk + 1)·(sk − 1)/Df². -/
theorem deriv_bulk_modulus_ratio_wrt_film_permittivity (sk fk Df : ℝ) (hsk : 0 < sk) (hfk : 0 < fk)
    (hne : sk * (4 * sk - 1) - (sk + 2) * fk ≠ 0) (hne1 : Df ^ 2 ≠ 0)
    (eDf : Df = sk * (4 * sk - 1) - (sk + 2) * fk) :
    deriv (fun fk ↦ 3 * sk * (fk - 1) / (sk * (4 * sk - 1) - (sk + 2) * fk)) fk = 6 * sk * (2 * sk + 1) * (sk - 1) / Df ^ 2 := by
  subst eDf
  have hder : HasDerivAt (fun fk ↦ 3 * sk * (fk - 1) / (sk * (4 * sk - 1) - (sk + 2) * fk)) _ fk :=
    (((hasDerivAt_id' _).sub_const 1).const_mul (3 * sk)).fun_div (((hasDerivAt_id' _).const_mul (sk + 2)).const_sub (sk * (4 * sk - 1))) hne
  rw [hder.deriv]
  ring

/-- Where the film permittivity equals the skeleton permittivity, the logarithmic derivative of the bulk modulus ratio with respect to the logarithm of the film permittivity is (4·sk + 2)/(3·(sk − 1)). -/
theorem log_deriv_bulk_modulus_ratio_at_skeleton_permittivity (sk : ℝ) (hsk : 0 < sk)
    (hne : 3 * sk * (sk - 1) / (sk * (4 * sk - 1) - (sk + 2) * sk) ≠ 0)
    (hne1 : sk * (4 * sk - 1) - (sk + 2) * sk ≠ 0) (hne2 : 3 * (sk - 1) ≠ 0) :
    sk * deriv (fun fk ↦ 3 * sk * (fk - 1) / (sk * (4 * sk - 1) - (sk + 2) * fk)) sk / (3 * sk * (sk - 1) / (sk * (4 * sk - 1) - (sk + 2) * sk)) = (4 * sk + 2) / (3 * (sk - 1)) := by
  have hder : HasDerivAt (fun fk ↦ 3 * sk * (fk - 1) / (sk * (4 * sk - 1) - (sk + 2) * fk)) _ sk :=
    (((hasDerivAt_id' _).sub_const 1).const_mul (3 * sk)).fun_div (((hasDerivAt_id' _).const_mul (sk + 2)).const_sub (sk * (4 * sk - 1))) (by positivity)
  rw [hder.deriv]
  grind

end BulkModulusAndPermittivityOfA
